import Mathlib

/-!
# Arrhenius slopes of the ripple wavelength under thermal smoothing

An ion beam of fixed energy, angle and flux J roughens a solid surface into ripples, while thermal surface diffusion smooths it. For small slopes the height obeys hₜ = −v₀ − S hₓₓ − B hₓₓₓₓ, with v₀ the mean erosion speed, S = sJ and B = D₀NγΩ² exp(−E/(kT))/(kT). Here E is the activation energy of diffusion, D₀ its prefactor, N the areal density of mobile atoms, γ the isotropic surface energy and Ω the atomic volume; s, D₀, N and γ are taken as constant. The fastest-growing ripple has the wavelength λ = 2π√(2B/S).

In the theorems, u is the inverse temperature 1/T, Eb is E/k (a temperature), and Aa is 8π²D₀NγΩ²/(ksJ), so that λ = √(Aa·u·exp(−Eb·u)).
-/

open Real

namespace ArrheniusSlopesOfTheRippleWavelength

/-- The derivative of ln(λ√T) with respect to 1/T is −E/(2k). -/
theorem slope_of_log_wavelength_times_sqrt_temperature (u Eb Aa : ℝ) (hu : 0 < u) (hEb : 0 < Eb) (hAa : 0 < Aa) :
    deriv (fun u ↦ log (√(Aa * u * exp ((-Eb) * u) / u))) u = (-Eb) / 2 := by
  have hder : HasDerivAt (fun u ↦ log (√(Aa * u * exp ((-Eb) * u) / u))) _ u :=
    (((((hasDerivAt_id' _).const_mul Aa).fun_mul ((hasDerivAt_id' _).const_mul (-Eb)).exp).fun_div (hasDerivAt_id' _) (by positivity)).sqrt (by positivity)).log (by positivity)
  rw [hder.deriv]
  field_simp
  rw [Real.sq_sqrt (by positivity)]
  ring

/-- The derivative of ln λ with respect to 1/T is −(E − kT)/(2k). -/
theorem slope_of_log_wavelength (u Eb Aa : ℝ) (hu : 0 < u) (hEb : 0 < Eb) (hAa : 0 < Aa) :
    deriv (fun u ↦ log (√(Aa * u * exp ((-Eb) * u)))) u = (-(Eb - 1 / u)) / 2 := by
  have hder : HasDerivAt (fun u ↦ log (√(Aa * u * exp ((-Eb) * u)))) _ u :=
    ((((hasDerivAt_id' _).const_mul Aa).fun_mul ((hasDerivAt_id' _).const_mul (-Eb)).exp).sqrt (by positivity)).log (by positivity)
  rw [hder.deriv]
  field_simp
  rw [Real.sq_sqrt (by positivity)]
  ring

end ArrheniusSlopesOfTheRippleWavelength
